import Mathlib

/-!
# Lattice matching of InAlN on relaxed InGaN with lattice-constant bowing

A coherent InAlN layer (indium fraction x) lies on a rigid, relaxed InGaN template (indium fraction y, in-plane lattice constant L0). Both alloys are assumed to follow quadratic laws. The layer's stress-free lattice constant is x·Li+(1−x)·La−Ld·x(1−x), where La and Li are the lattice constants of AlN and InN, and Ld is the bowing parameter, a length.

With D = Li−La, the layer's relative bowing is b = Ld/D (also written bs), and u = (L0−La)/D is its Vegard composition, which would match without layer bowing. The mismatch, layer minus template lattice constant in units of D, is f(x) = x−b·x(1−x)−u. We abbreviate g = u(1−u) and t = 1−2u.

For the template, r = (a_GaN−La)/D, with a_GaN the lattice constant of GaN, and k is its bowing parameter divided by D. Then u = vs−k·y(1−y), where vs = r+(1−r)y is the matching composition when both alloys obey Vegard's law.
-/

open Real

namespace LatticeMatchingOfInalnOnRelaxed

/-- The layer's stress-free lattice constant minus that of the template is the quadratic Ld·x² + (Li − La − Ld)·x − (L0 − La) in the indium fraction x. -/
theorem lattice_constant_difference_eq_quadratic (x La Li L0 Ld : ℝ) (hx : 0 < x) (hLa : 0 < La) (hLi : 0 < Li) (hL0 : 0 < L0)
    (hLd : 0 < Ld) :
    x * Li + (1 - x) * La - Ld * x * (1 - x) - L0 = Ld * x ^ 2 + (Li - La - Ld) * x - (L0 - La) := by
  ring

/-- For positive relative bowing bs and Vegard composition u = 1/2 − bs/4, the formula for the matching composition, 2u/(1 − bs + √((1 − bs)² + 4·bs·u)), gives 1/2, provided its denominator is nonzero. -/
theorem matching_formula_eq_half_at_vegard_half_minus_quarter_bowing (bs : ℝ) (hbs : 0 < bs) (hne : 1 - bs + √((1 - bs) ^ 2 + 4 * bs * (1 / 2 - bs / 4)) ≠ 0) :
    2 * (1 / 2 - bs / 4) / (1 - bs + √((1 - bs) ^ 2 + 4 * bs * (1 / 2 - bs / 4))) = 1 / 2 := by
  grind

/-- A layer with the Vegard composition x = u has the mismatch f = −b·g. -/
theorem mismatch_at_vegard_composition (u b g : ℝ) (hu : 0 < u) (eg : g = u * (1 - u)) :
    u - b * u * (1 - u) - u = (-b) * g := by
  subst eg
  ring

/-- A layer with the composition x = u + b·g, corrected to first order in the bowing, has exactly the residual mismatch f = −g·t·b² + g²·b³. -/
theorem mismatch_at_first_order_composition (u b g t : ℝ) (hu : 0 < u) (eg : g = u * (1 - u)) (et : t = 1 - 2 * u) :
    u + b * g - b * (u + b * g) * (1 - (u + b * g)) - u = (-g) * t * b ^ 2 + g ^ 2 * b ^ 3 := by
  subst et eg
  ring

/-- With bowing in both alloys, the mismatch of a layer with the composition x = vs, given by Vegard's law for both, factors as (1 − y)·[(k − b(1 − r)²)·y − b·r(1 − r)]. -/
theorem mismatch_at_double_vegard_composition_factors (y r b k vs : ℝ) (hy : 0 < y) (hr : 0 < r) (evs : vs = r + (1 - r) * y) :
    vs - b * vs * (1 - vs) - (vs - k * y * (1 - y)) = (1 - y) * ((k - b * (1 - r) ^ 2) * y - b * r * (1 - r)) := by
  subst evs
  ring

end LatticeMatchingOfInalnOnRelaxed
